import Mathlib

/-!
# Coulomb energies of a half-filled d shell and their multiplet corrections

An oxide has cations with a high-spin d⁵ shell. The d shells are spherical, without spin–orbit coupling, hopping between them or Coulomb interaction between sites. Orbital energy and Slater integrals are the same for all occupations, and the lowest terms follow Hund's first rule. The energies of the d² terms in Racah parameters are taken as given.

f0, f2 and f4 are the Slater integrals F⁰, F² and F⁴; As, Bs and Cs are the Racah parameters A, B and C. V4s, V5s and V6s are the interaction energies of the lowest terms of d⁴, d⁵ and d⁶, without orbital energies. trs is the trace of the interaction over the 25 products of one spin-up and one spin-down d orbital. avs is the average interaction energy of the 45 states of d². The effective Hubbard energy V4s + V6s − 2·V5s is the cost of moving an electron from one d⁵ shell to another.
-/

open Real

namespace CoulombEnergiesOfAHalfFilled

/-- The trace of the interaction over all products of one spin-up and one spin-down d orbital is 25A + 35C. The Racah parameter B cancels. -/
theorem opposite_spin_trace_eq_racah (f0 f2 f4 As Cs Bs trs : ℝ) (hf0 : 0 < f0) (hf2 : 0 < f2) (hf4 : 0 < f4)
    (eAs : As = f0 - f4 / 9) (eCs : Cs = 5 * f4 / 63) (eBs : Bs = f2 / 49 - 5 * f4 / 441)
    (etrs : trs = As + 14 * Bs + 7 * Cs + 5 * (As - 3 * Bs + 2 * Cs) + 9 * (As + 4 * Bs + 2 * Cs) + 7 * (As - 8 * Bs) + 3 * (As + 7 * Bs)) :
    trs = 25 * As + 35 * Cs := by
  subst etrs eBs eCs eAs
  ring

/-- If the lowest d⁶ term has the interaction energy of the d⁵ term plus one fifth of the opposite-spin trace, its interaction energy is 15A − 35B + 7C. -/
theorem d6_interaction_energy_eq_racah (f0 f2 f4 As Bs Cs V5s trs V6s : ℝ) (hf0 : 0 < f0) (hf2 : 0 < f2) (hf4 : 0 < f4)
    (eAs : As = f0 - f4 / 9) (eBs : Bs = f2 / 49 - 5 * f4 / 441) (eCs : Cs = 5 * f4 / 63)
    (eV5s : V5s = 7 * (As - 8 * Bs) + 3 * (As + 7 * Bs))
    (etrs : trs = As + 14 * Bs + 7 * Cs + 5 * (As - 3 * Bs + 2 * Cs) + 9 * (As + 4 * Bs + 2 * Cs) + 7 * (As - 8 * Bs) + 3 * (As + 7 * Bs))
    (eV6s : V6s = V5s + trs / 5) :
    V6s = 15 * As - 35 * Bs + 7 * Cs := by
  subst eV6s etrs eV5s eCs eBs eAs
  ring

/-- The effective Hubbard energy of the d⁵ shell is A + 14B + 7C. -/
theorem effective_hubbard_energy_eq_racah (f0 f2 f4 As Bs Cs V5s V4s trs V6s : ℝ) (hf0 : 0 < f0) (hf2 : 0 < f2) (hf4 : 0 < f4)
    (eAs : As = f0 - f4 / 9) (eBs : Bs = f2 / 49 - 5 * f4 / 441) (eCs : Cs = 5 * f4 / 63)
    (eV5s : V5s = 7 * (As - 8 * Bs) + 3 * (As + 7 * Bs)) (eV4s : V4s = 3 * V5s / 5)
    (etrs : trs = As + 14 * Bs + 7 * Cs + 5 * (As - 3 * Bs + 2 * Cs) + 9 * (As + 4 * Bs + 2 * Cs) + 7 * (As - 8 * Bs) + 3 * (As + 7 * Bs))
    (eV6s : V6s = V5s + trs / 5) :
    V4s + V6s - 2 * V5s = As + 14 * Bs + 7 * Cs := by
  subst eV6s etrs eV4s eV5s eCs eBs eAs
  ring

/-- In Slater integrals, the effective Hubbard energy of the d⁵ shell is F⁰ + (2/7)(F² + F⁴). -/
theorem effective_hubbard_energy_eq_slater (f0 f2 f4 As Bs V5s V4s Cs trs V6s : ℝ) (hf0 : 0 < f0) (hf2 : 0 < f2) (hf4 : 0 < f4)
    (eAs : As = f0 - f4 / 9) (eBs : Bs = f2 / 49 - 5 * f4 / 441)
    (eV5s : V5s = 7 * (As - 8 * Bs) + 3 * (As + 7 * Bs)) (eV4s : V4s = 3 * V5s / 5)
    (eCs : Cs = 5 * f4 / 63)
    (etrs : trs = As + 14 * Bs + 7 * Cs + 5 * (As - 3 * Bs + 2 * Cs) + 9 * (As + 4 * Bs + 2 * Cs) + 7 * (As - 8 * Bs) + 3 * (As + 7 * Bs))
    (eV6s : V6s = V5s + trs / 5) :
    V4s + V6s - 2 * V5s = f0 + 2 * (f2 + f4) / 7 := by
  subst eV6s etrs eCs eV4s eV5s eBs eAs
  ring

/-- The interaction energy of two d electrons, averaged over all 45 states of d², is F⁰ − (2/63)(F² + F⁴). -/
theorem average_pair_energy_eq_slater (f0 f2 f4 As Bs Cs avs : ℝ) (hf0 : 0 < f0) (hf2 : 0 < f2) (hf4 : 0 < f4)
    (eAs : As = f0 - f4 / 9) (eBs : Bs = f2 / 49 - 5 * f4 / 441) (eCs : Cs = 5 * f4 / 63)
    (eavs : avs = (As + 14 * Bs + 7 * Cs + 9 * (As + 7 * Bs) + 5 * (As - 3 * Bs + 2 * Cs) + 21 * (As - 8 * Bs) + 9 * (As + 4 * Bs + 2 * Cs)) / 45) :
    avs = f0 - 2 * (f2 + f4) / 63 := by
  subst eavs eCs eBs eAs
  ring

/-- The effective Hubbard energy of the d⁵ shell exceeds the average pair energy by (20/63)(F² + F⁴). -/
theorem effective_hubbard_energy_eq_average_add_multiplet_shift (f0 f2 f4 As Bs V5s V4s Cs trs V6s avs : ℝ) (hf0 : 0 < f0) (hf2 : 0 < f2) (hf4 : 0 < f4)
    (eAs : As = f0 - f4 / 9) (eBs : Bs = f2 / 49 - 5 * f4 / 441)
    (eV5s : V5s = 7 * (As - 8 * Bs) + 3 * (As + 7 * Bs)) (eV4s : V4s = 3 * V5s / 5)
    (eCs : Cs = 5 * f4 / 63)
    (etrs : trs = As + 14 * Bs + 7 * Cs + 5 * (As - 3 * Bs + 2 * Cs) + 9 * (As + 4 * Bs + 2 * Cs) + 7 * (As - 8 * Bs) + 3 * (As + 7 * Bs))
    (eV6s : V6s = V5s + trs / 5)
    (eavs : avs = (As + 14 * Bs + 7 * Cs + 9 * (As + 7 * Bs) + 5 * (As - 3 * Bs + 2 * Cs) + 21 * (As - 8 * Bs) + 9 * (As + 4 * Bs + 2 * Cs)) / 45) :
    V4s + V6s - 2 * V5s = avs + 20 * (f2 + f4) / 63 := by
  subst eavs eV6s etrs eCs eV4s eV5s eBs eAs
  ring

/-- The interaction energy rises from the lowest d⁵ term to the lowest d⁶ term by (10/63)(F² + F⁴) more than five times the average pair energy. -/
theorem d5_electron_addition_multiplet_shift (f0 f2 f4 As Bs V5s Cs trs V6s avs : ℝ) (hf0 : 0 < f0) (hf2 : 0 < f2) (hf4 : 0 < f4)
    (eAs : As = f0 - f4 / 9) (eBs : Bs = f2 / 49 - 5 * f4 / 441)
    (eV5s : V5s = 7 * (As - 8 * Bs) + 3 * (As + 7 * Bs)) (eCs : Cs = 5 * f4 / 63)
    (etrs : trs = As + 14 * Bs + 7 * Cs + 5 * (As - 3 * Bs + 2 * Cs) + 9 * (As + 4 * Bs + 2 * Cs) + 7 * (As - 8 * Bs) + 3 * (As + 7 * Bs))
    (eV6s : V6s = V5s + trs / 5)
    (eavs : avs = (As + 14 * Bs + 7 * Cs + 9 * (As + 7 * Bs) + 5 * (As - 3 * Bs + 2 * Cs) + 21 * (As - 8 * Bs) + 9 * (As + 4 * Bs + 2 * Cs)) / 45) :
    V6s - V5s - 5 * avs = 10 * (f2 + f4) / 63 := by
  subst eavs eV6s etrs eCs eV5s eBs eAs
  ring

end CoulombEnergiesOfAHalfFilled
